import Mathlib

/-!
# Model energy curves for the s–d electron transfer: stationary point and slopes

A fraction x (0 ≤ x ≤ 1) of a minority-spin electron moves from the 4s orbital to a 3d orbital, as in cobalt between 4s²3d⁷ (x = 0) and 4s¹3d⁸ (x = 1). The total energy E(x) is measured from x = 0, and D = E(1) − E(0) is the transfer energy. Two model curves are assumed. The parabola E(x) = D·x − k·x(1 − x)/2 has constant curvature k = d²E/dx². The cubic adds g·x(x − 1/2)(x − 1)/6, which leaves both end energies unchanged; here g = d³E/dx³ is constant and k is the curvature at x = 1/2. Throughout, k > 0. By Janak's theorem, taken as given, the slope dE/dx is the minority-spin eigenvalue difference ε_d − ε_s. The point x* = 1/2 − D/k lies strictly between 0 and 1 when |D| < k/2.
-/

open Real

namespace ModelEnergyCurvesForTheS

/-- At x* = 1/2 − D/k, the parabolic energy measured from the x = 0 configuration is −(k/2)(1/2 − D/k)². -/
theorem parabola_stationary_energy_relative_to_no_transfer (k D : ℝ) (hk : 0 < k) :
    D * (1 / 2 - D / k) - k * (1 / 2 - D / k) * (1 - (1 / 2 - D / k)) / 2 = (-(k / 2)) * (1 / 2 - D / k) ^ 2 := by
  field_simp
  ring

/-- At x* = 1/2 − D/k, the parabolic energy minus the energy D of the x = 1 configuration is −(k/2)(1/2 + D/k)². -/
theorem parabola_stationary_energy_relative_to_full_transfer (k D : ℝ) (hk : 0 < k) :
    D * (1 / 2 - D / k) - k * (1 / 2 - D / k) * (1 - (1 / 2 - D / k)) / 2 - D = (-(k / 2)) * (1 / 2 + D / k) ^ 2 := by
  field_simp
  ring

/-- The slope dE/dx of the cubic energy at x = 0 is D − k/2 + g/12. -/
theorem cubic_slope_at_no_transfer (k D g : ℝ) (hk : 0 < k) :
    deriv (fun x ↦ D * x - k * x * (1 - x) / 2 + g * x * (x - 1 / 2) * (x - 1) / 6) 0 = D - k / 2 + g / 12 := by
  have hder : HasDerivAt (fun x ↦ D * x - k * x * (1 - x) / 2 + g * x * (x - 1 / 2) * (x - 1) / 6) _ 0 :=
    (((hasDerivAt_id' _).const_mul D).fun_sub ((((hasDerivAt_id' _).const_mul k).fun_mul ((hasDerivAt_id' _).const_sub 1)).div_const 2)).fun_add (((((hasDerivAt_id' _).const_mul g).fun_mul ((hasDerivAt_id' _).sub_const (1 / 2))).fun_mul ((hasDerivAt_id' _).sub_const 1)).div_const 6)
  rw [hder.deriv]
  ring

/-- The slope dE/dx of the cubic energy at x = 1/2 is D − g/24, independent of the curvature k. -/
theorem cubic_slope_at_half_transfer (k D g : ℝ) (hk : 0 < k) :
    deriv (fun x ↦ D * x - k * x * (1 - x) / 2 + g * x * (x - 1 / 2) * (x - 1) / 6) (1 / 2) = D - g / 24 := by
  have hder : HasDerivAt (fun x ↦ D * x - k * x * (1 - x) / 2 + g * x * (x - 1 / 2) * (x - 1) / 6) _ (1 / 2) :=
    (((hasDerivAt_id' _).const_mul D).fun_sub ((((hasDerivAt_id' _).const_mul k).fun_mul ((hasDerivAt_id' _).const_sub 1)).div_const 2)).fun_add (((((hasDerivAt_id' _).const_mul g).fun_mul ((hasDerivAt_id' _).sub_const (1 / 2))).fun_mul ((hasDerivAt_id' _).sub_const 1)).div_const 6)
  rw [hder.deriv]
  ring

/-- The slope dE/dx of the cubic energy at x = 1 is D + k/2 + g/12. -/
theorem cubic_slope_at_full_transfer (k D g : ℝ) (hk : 0 < k) :
    deriv (fun x ↦ D * x - k * x * (1 - x) / 2 + g * x * (x - 1 / 2) * (x - 1) / 6) 1 = D + k / 2 + g / 12 := by
  have hder : HasDerivAt (fun x ↦ D * x - k * x * (1 - x) / 2 + g * x * (x - 1 / 2) * (x - 1) / 6) _ 1 :=
    (((hasDerivAt_id' _).const_mul D).fun_sub ((((hasDerivAt_id' _).const_mul k).fun_mul ((hasDerivAt_id' _).const_sub 1)).div_const 2)).fun_add (((((hasDerivAt_id' _).const_mul g).fun_mul ((hasDerivAt_id' _).sub_const (1 / 2))).fun_mul ((hasDerivAt_id' _).sub_const 1)).div_const 6)
  rw [hder.deriv]
  ring

end ModelEnergyCurvesForTheS
